import Mathlib

/-!
# Soliton energy and soliton spacing at a lock-in transition

An order parameter of constant amplitude has a phase φ(z) with Landau free energy density f = (K/2)φ′² − dl·φ′ + V(1 − cos nφ), where φ′ = dφ/dz. Fluctuations are neglected; the sample is infinite with free ends. K is the stiffness, −dl·φ′ the Lifshitz term, V the locking strength and n its order (n = 2 for a cholesteric in a field).

A soliton is a wall of width parameter ξ = √(K/V)/n across which φ advances by 2π/n. Per area, its gradient and potential energies total σ = 8√(KV)/n, and the Lifshitz term adds −2π·dl/n. Lock-in occurs at dl = δc = 4√(KV)/π; t = (dl − δc)/δc is the reduced distance from it. For widely spaced solitons at spacing sξ, keeping the leading repulsion, the mean free energy density is (σ/ξ)(4e⁻ˢ − t)/s. These energy expressions are taken as given.
-/

open Real

namespace SolitonEnergyAndSolitonSpacingAt

/-- For positive K, V, n and dl, the wall energy 8√(KV)/n plus the Lifshitz contribution −2π·dl/n equals (2π/n)(δc − dl), with δc = 4√(KV)/π. -/
theorem soliton_net_energy_eq_distance_from_threshold (K V n dl : ℝ) (hK : 0 < K) (hV : 0 < V) (hn : 0 < n) (hdl : 0 < dl) :
    8 * √(K * V) / n - 2 * π * dl / n = 2 * π / n * (4 * √(K * V) / π - dl) := by
  field_simp
  ring

/-- For s > 0 and t > 0, s² times the derivative of the reduced mean free energy density (4e⁻ˢ − t)/s with respect to the reduced spacing s, at fixed t, equals t − 4(s + 1)e⁻ˢ. -/
theorem dilute_lattice_energy_deriv_wrt_spacing (s t : ℝ) (hs : 0 < s) (ht : 0 < t) :
    s ^ 2 * deriv (fun s ↦ (4 * exp (-s) - t) / s) s = t - 4 * (s + 1) * exp (-s) := by
  have hder : HasDerivAt (fun s ↦ (4 * exp (-s) - t) / s) _ s :=
    (((hasDerivAt_id' _).fun_neg.exp.const_mul 4).sub_const t).fun_div (hasDerivAt_id' _) (by positivity)
  rw [hder.deriv]
  field_simp
  ring

end SolitonEnergyAndSolitonSpacingAt
